import Mathlib

/-!
# Oxide growth on SiC in steam: parabolic rate and the time–thickness relation

Flat, initially bare SiC in humid oxygen grows a dense, uniform SiO₂ layer by diffusion and loses oxide as volatile Si(OH)₄. The constant Kp is defined by x² = Kp·tt for the oxide thickness x at time tt without volatilization; Kl is the constant thickness lost per unit time. The growth rate is assumed to depend on the current thickness, and growth and loss rates add: dx/d(tt) = Kp/(2x) − Kl. The limiting thickness is x_L = Kp/(2Kl), and the time scale is τ = x_L/Kl = Kp/(2Kl²). With the reduced thickness u = x/x_L, physically between 0 and 1, the balance integrates to tt = τ(−u − ln(1 − u)), whose leading term for small u is τu²/2. In the theorems, w is an oxide thickness (a length), and log is the natural logarithm.
-/

open Real

namespace OxideGrowthOnSicInSteam

/-- For positive Kp and time tt, the thickness x = √(2·Kp·tt) grows at the rate Kp/x. -/
theorem growth_rate_of_parabolic_law_with_factor_two (Kp tt : ℝ) (hKp : 0 < Kp) (htt : 0 < tt) :
    deriv (fun tt ↦ √(2 * Kp * tt)) tt = Kp / √(2 * Kp * tt) := by
  have hder : HasDerivAt (fun tt ↦ √(2 * Kp * tt)) _ tt :=
    ((hasDerivAt_id' _).const_mul (2 * Kp)).sqrt (by positivity)
  rw [hder.deriv]
  ring

/-- For positive Kp and time tt, the thickness x = √(Kp·tt) grows at the rate Kp/(2x). -/
theorem growth_rate_of_parabolic_law (Kp tt : ℝ) (hKp : 0 < Kp) (htt : 0 < tt) :
    deriv (fun tt ↦ √(Kp * tt)) tt = Kp / (2 * √(Kp * tt)) := by
  have hder : HasDerivAt (fun tt ↦ √(Kp * tt)) _ tt :=
    ((hasDerivAt_id' _).const_mul Kp).sqrt (by positivity)
  rw [hder.deriv]
  ring

/-- For positive u ≠ 1, the derivative of the reduced time −u − log(1 − u) with respect to the reduced thickness u is u/(1 − u). -/
theorem deriv_reduced_time_wrt_reduced_thickness (u : ℝ) (hu : 0 < u) (hne : 1 - u ≠ 0) :
    deriv (fun u ↦ (-u) - log (1 - u)) u = u / (1 - u) := by
  have hder : HasDerivAt (fun u ↦ (-u) - log (1 - u)) _ u :=
    (hasDerivAt_id' _).fun_neg.fun_sub (((hasDerivAt_id' _).const_sub 1).log hne)
  rw [hder.deriv]
  field_simp
  ring

/-- For positive Kp, Kl and thickness w, the term τu²/2 with τ = Kp/(2Kl²) and u = w/x_L equals w²/Kp, the time the parabolic law needs to reach the thickness w. -/
theorem leading_term_equals_parabolic_growth_time (Kp Kl w : ℝ) (hKp : 0 < Kp) (hKl : 0 < Kl) (hw : 0 < w) :
    Kp / (2 * Kl ^ 2) * (w / (Kp / (2 * Kl))) ^ 2 / 2 = w ^ 2 / Kp := by
  field_simp

end OxideGrowthOnSicInSteam
